import Mathlib

/-!
# Resistivity reduction of a metal–semiconductor contact by an optimised depinning interlayer

An insulating interlayer of thickness t between a metal and a non-degenerate n-type semiconductor lowers the Schottky barrier to Φ∞ + Δ·exp(−t/b), with b the depinning length, but transmits electrons with tunnelling probability exp(−2κt). The parameters Φ∞, Δ, b and κ are independent of t and of temperature T. With Boltzmann statistics, the contact resistivity ρ is proportional to exp(2κt + barrier/(k_B·T))/T.

The symbols are zs = Δ/(k_B·T), aa = 2κb, xs = zs/aa, bt = 1/(k_B·T), Ps = Φ∞ (the depinned barrier) and Ds = Δ (the removable barrier); log is the natural logarithm.

For zs > aa, the optimum thickness gives the gain G = log(ρ_bare/ρ_opt) = zs − aa − aa·log(zs/aa). Then G/zs = 1 − (1 + log xs)/xs, and log(ρ_opt·T) equals (Ps + Ds)·bt − G up to a temperature-independent constant. The theorems take these expressions as given and compute their derivatives.
-/

open Real

namespace ResistivityReductionOfAMetalSemiconductor

/-- At fixed aa, the derivative of the gain expression G with respect to the removable barrier in thermal units, zs, multiplied by zs, equals zs − aa. -/
theorem gain_log_sensitivity_to_removable_barrier (zs aa : ℝ) (hzs : 0 < zs) (haa : 0 < aa) :
    zs * deriv (fun zs ↦ zs - aa - aa * log (zs / aa)) zs = zs - aa := by
  have hder : HasDerivAt (fun zs ↦ zs - aa - aa * log (zs / aa)) _ zs :=
    ((hasDerivAt_id' _).sub_const aa).fun_sub ((((hasDerivAt_id' _).div_const aa).log (by positivity)).const_mul aa)
  rw [hder.deriv]
  field_simp

/-- At fixed zs, the derivative of the gain expression G with respect to aa, the tunnelling exponent of one depinning length, is −log(zs/aa). -/
theorem gain_deriv_wrt_tunnelling_exponent (zs aa : ℝ) (hzs : 0 < zs) (haa : 0 < aa) :
    deriv (fun aa ↦ zs - aa - aa * log (zs / aa)) aa = -log (zs / aa) := by
  have hder : HasDerivAt (fun aa ↦ zs - aa - aa * log (zs / aa)) _ aa :=
    ((hasDerivAt_id' _).const_sub zs).fun_sub ((hasDerivAt_id' _).fun_mul (((hasDerivAt_const _ zs).fun_div (hasDerivAt_id' _) (by positivity)).log (by positivity)))
  rw [hder.deriv]
  field_simp
  ring

/-- The expression 1 − (1 + log xs)/xs, which for xs > 1 is the fraction of the ideal gain zs attained by the optimised layer, has derivative (log xs)/xs² with respect to xs. -/
theorem deriv_of_fraction_of_ideal_gain (xs : ℝ) (hxs : 0 < xs) :
    deriv (fun xs ↦ 1 - (1 + log xs) / xs) xs = log xs / xs ^ 2 := by
  have hder : HasDerivAt (fun xs ↦ 1 - (1 + log xs) / xs) _ xs :=
    ((((hasDerivAt_id' _).log (by positivity)).const_add 1).fun_div (hasDerivAt_id' _) (by positivity)).const_sub 1
  rw [hder.deriv]
  field_simp
  ring

/-- The derivative of (Ps + Ds)·bt − G with respect to bt, with zs = Ds·bt in G, is Ps + aa/bt. For zs > aa this is the activation energy Φ∞ + aa·k_B·T of ρ_opt·T, with the thickness optimised at each temperature. -/
theorem activation_energy_of_optimised_contact (aa bt Ps Ds : ℝ) (haa : 0 < aa) (hbt : 0 < bt) (hPs : 0 < Ps) (hDs : 0 < Ds) :
    deriv (fun bt ↦ (Ps + Ds) * bt - (Ds * bt - aa - aa * log (Ds * bt / aa))) bt = Ps + aa / bt := by
  have hder : HasDerivAt (fun bt ↦ (Ps + Ds) * bt - (Ds * bt - aa - aa * log (Ds * bt / aa))) _ bt :=
    ((hasDerivAt_id' _).const_mul (Ps + Ds)).fun_sub ((((hasDerivAt_id' _).const_mul Ds).sub_const aa).fun_sub (((((hasDerivAt_id' _).const_mul Ds).div_const aa).log (by positivity)).const_mul aa))
  rw [hder.deriv]
  field_simp
  ring

end ResistivityReductionOfAMetalSemiconductor
